import Mathlib

/-!
# Orientation factors for mirror boundaries in a coalesced MoSe₂ monolayer

A MoSe₂ monolayer grows on stepped sapphire from simultaneous, Poisson-distributed nuclei of density N. The domains grow as discs of a common radius and stop where they touch. Each nucleus has orientation 0, which the steps favour, with probability p, and the mirror-image orientation π/3 with probability 1 − p, independently of the other nuclei and of all positions. Mirror boundaries separate domains of unlike orientation. After coalescence the mean total boundary length per unit area is 2√N. Multiplying by the probability 2p(1 − p) that two nuclei differ in orientation gives the mean mirror-boundary length per unit area, 4p(1 − p)√N. The theorems below are algebraic identities for these two factors. Their only variable is p, taken as a positive real number.
-/

open Real

namespace OrientationFactorsForMirrorBoundariesIn

/-- Subtracting from 1 the probabilities p² and (1 − p)² that two nuclei both have orientation 0 or both have orientation π/3 leaves 2p(1 − p), the probability of unlike orientations. -/
theorem unlike_orientation_probability_eq_two_p_one_sub_p (p : ℝ) (hp : 0 < p) :
    1 - p ^ 2 - (1 - p) ^ 2 = 2 * p * (1 - p) := by
  ring

/-- The factor 4p(1 − p), which multiplies √N in the mean mirror-boundary length per unit area, equals 1 − (2p − 1)². -/
theorem mirror_length_factor_eq_one_sub_square (p : ℝ) (hp : 0 < p) :
    4 * p * (1 - p) = 1 - (2 * p - 1) ^ 2 := by
  ring

end OrientationFactorsForMirrorBoundariesIn
